import Mathlib

/-!
# Particle count inflation from Gaussian sizing error: completing the square and the local slope

A counter sizes particles in filtered hydrofluoric acid. N(>d) is the true concentration of particles with diameter above d. The indicated ln d carries a Gaussian error, independent of d, with mean zero and constant standard deviation sa. The indicated concentration above a threshold D, divided by N(>D), is then the Gaussian average of N(>D·eᵘ)/N(>D), where u = ln(d/D).

For a power law N(>d) ∝ d^(−ka), this integrand is proportional to exp(−u²/(2·sa²) − ka·u).

The acid is instead modelled by the assumed distribution N(>d) = B·d^(−pa)·exp(−d/d_f), with constant B, power-law exponent pa and cutoff diameter d_f. With ca = D/d_f, ln N(>D·eᵘ) equals −pa·u − ca·eᵘ up to an additive constant. The parameters ka, sa, pa and ca are positive.
-/

open Real

namespace ParticleCountInflationFromGaussianSizing

/-- For a power-law size distribution, the exponent −u²/(2·sa²) − ka·u of the integrand equals the constant ka²·sa²/2 plus the exponent of a Gaussian in u with mean −ka·sa² and standard deviation sa. -/
theorem power_law_integrand_exponent_complete_square (u ka sa : ℝ) (hka : 0 < ka) (hsa : 0 < sa) :
    (-u ^ 2) / (2 * sa ^ 2) - ka * u = ka ^ 2 * sa ^ 2 / 2 - (u + ka * sa ^ 2) ^ 2 / (2 * sa ^ 2) := by
  field_simp
  ring

/-- For the power law with exponential cutoff, minus the derivative of ln N with respect to u = ln(d/D) at the threshold u = 0 equals pa + ca, the power-law exponent plus the ratio D/d_f. -/
theorem cutoff_distribution_log_log_slope_at_threshold (ca pa : ℝ) (hca : 0 < ca) (hpa : 0 < pa) :
    -deriv (fun u ↦ (-pa) * u - ca * exp u) 0 = pa + ca := by
  have hder : HasDerivAt (fun u ↦ (-pa) * u - ca * exp u) _ 0 :=
    ((hasDerivAt_id' _).const_mul (-pa)).fun_sub ((hasDerivAt_id' _).exp.const_mul ca)
  rw [hder.deriv]
  simp
  ring

end ParticleCountInflationFromGaussianSizing
